import Mathlib

/-!
# Torque balance and side instability of a vertical-comb scanning mirror

A mirror driven by a vertical comb tilts by a small angle th and shifts sideways by y across side gaps gs, against linear springs of torsional stiffness kts and lateral stiffness kys. With parallel-plate fields and zero overlap at rest, the capacitance is C = cs·th/(1 − y²/gs²), so cs is the centred comb's capacitance per radian. The energy is kts·th²/2 + kys·y²/2, minus C·Vs²/2 at fixed voltage Vs, or plus Qs²/(2C) at fixed charge Qs. The centred comb loses lateral stability at θc = gs·√(kys/(2·kts)).

For a voltage-driven off-centre comb, the lateral spring is relaxed at y = d·gs, and u = y/gs is the relative shift from mid-gap. Equilibrium requires (th/θc)² = (u − d)(1 − u²)/u, and stability is lost where d = 6u³/(1 + 5u²). These relations are taken as given.
-/

open Real

namespace TorqueBalanceAndSideInstabilityOf

/-- For the centred comb (y = 0) at fixed voltage Vs, the derivative of the energy with respect to the tilt th is kts·th − cs·Vs²/2, the spring torque minus the electrostatic torque. -/
theorem centred_energy_tilt_derivative_at_fixed_voltage (th gs kts kys cs Vs : ℝ) (hth : 0 < th) (hgs : 0 < gs) (hkts : 0 < kts) (hkys : 0 < kys)
    (hcs : 0 < cs) (hVs : 0 < Vs) (hne : 2 * (1 - 0 ^ 2 / gs ^ 2) ≠ 0) :
    deriv (fun th ↦ kts * th ^ 2 / 2 + kys * 0 ^ 2 / 2 - Vs ^ 2 * cs * th / (2 * (1 - 0 ^ 2 / gs ^ 2))) th = kts * th - cs * Vs ^ 2 / 2 := by
  have hder : HasDerivAt (fun th ↦ kts * th ^ 2 / 2 + kys * 0 ^ 2 / 2 - Vs ^ 2 * cs * th / (2 * (1 - 0 ^ 2 / gs ^ 2))) _ th :=
    (((((hasDerivAt_id' _).fun_pow 2).const_mul kts).div_const 2).add_const (kys * 0 ^ 2 / 2)).fun_sub (((hasDerivAt_id' _).const_mul (Vs ^ 2 * cs)).div_const (2 * (1 - 0 ^ 2 / gs ^ 2)))
  rw [hder.deriv]
  ring

/-- For u > 0, substituting the stability-limit relation d = 6u³/(1 + 5u²) into the equilibrium expression (u − d)(1 − u²)/u for (th/θc)² gives (1 − u²)²/(1 + 5u²). -/
theorem off_centre_squared_tilt_ratio_at_stability_limit (u : ℝ) (hu : 0 < u) :
    (u - 6 * u ^ 3 / (1 + 5 * u ^ 2)) * (1 - u ^ 2) / u = (1 - u ^ 2) ^ 2 / (1 + 5 * u ^ 2) := by
  field_simp
  ring

/-- For the centred comb (y = 0) at fixed charge Qs, the derivative of the energy with respect to the tilt th is kts·th − Qs²/(2·cs·th²), the spring torque minus the electrostatic torque. -/
theorem centred_energy_tilt_derivative_at_fixed_charge (th gs kts kys cs Qs : ℝ) (hth : 0 < th) (hgs : 0 < gs) (hkts : 0 < kts) (hkys : 0 < kys)
    (hcs : 0 < cs) (hQs : 0 < Qs) :
    deriv (fun th ↦ kts * th ^ 2 / 2 + kys * 0 ^ 2 / 2 + Qs ^ 2 * (1 - 0 ^ 2 / gs ^ 2) / (2 * cs * th)) th = kts * th - Qs ^ 2 / (2 * cs * th ^ 2) := by
  have hder : HasDerivAt (fun th ↦ kts * th ^ 2 / 2 + kys * 0 ^ 2 / 2 + Qs ^ 2 * (1 - 0 ^ 2 / gs ^ 2) / (2 * cs * th)) _ th :=
    (((((hasDerivAt_id' _).fun_pow 2).const_mul kts).div_const 2).add_const (kys * 0 ^ 2 / 2)).fun_add ((hasDerivAt_const _ (Qs ^ 2 * (1 - 0 ^ 2 / gs ^ 2))).fun_div ((hasDerivAt_id' _).const_mul (2 * cs)) (by positivity))
  rw [hder.deriv]
  field_simp
  ring

end TorqueBalanceAndSideInstabilityOf
